import Mathlib

/-!
# Thermostat scaling steps in a Trotter integrator for Nosé–Hoover chains

A Trotter integrator for a thermostat chain splits the equations of motion into parts, each solved exactly over a time hs > 0.

In the Nosé–Hoover chain, the friction part dp/dt = −ξ₁p acts at fixed first thermostat velocity ua = ξ₁. It takes a momentum component pa to pS1 = pa·exp(−ua·hs).

In the isokinetic chain, the velocity of a coordinate with mass m at temperature T is written c·tanh s, where c = √(k_B·T/m) and s is a real parameter. The scaling part ds/dt = ξ₂·tanh s acts at fixed second thermostat velocity zv = ξ₂. It takes the initial value sv of s to sS = arsinh(exp(zv·hs)·sinh sv).

The formulas for pS1 and sS are premises. Derivatives are taken with respect to hs or sv, with the other variables fixed.
-/

open Real

namespace ThermostatScalingStepsInATrotter

/-- In the Nosé–Hoover chain, the scaled momentum pS1 = pa·exp(−ua·hs) obeys the friction equation: its derivative with respect to the time hs is −ua·pS1. -/
theorem scaled_momentum_solves_friction_equation (pa ua hs pS1 : ℝ) (hhs : 0 < hs) (epS1 : pS1 = pa * exp ((-ua) * hs)) :
    deriv (fun hs ↦ pa * exp ((-ua) * hs)) hs = (-ua) * pS1 := by
  subst epS1
  have hder : HasDerivAt (fun hs ↦ pa * exp ((-ua) * hs)) _ hs :=
    ((hasDerivAt_id' _).const_mul (-ua)).exp.const_mul pa
  rw [hder.deriv]
  ring

/-- In the isokinetic chain, the scaled parameter sS = arsinh(exp(zv·hs)·sinh sv) obeys ds/dt = ξ₂·tanh s: its derivative with respect to the time hs is zv·tanh sS. -/
theorem isokinetic_scaling_solves_tanh_equation (sv zv hs sS : ℝ) (hhs : 0 < hs) (esS : sS = arsinh (exp (zv * hs) * sinh sv)) :
    deriv (fun hs ↦ arsinh (exp (zv * hs) * sinh sv)) hs = zv * tanh sS := by
  subst esS
  have hder : HasDerivAt (fun hs ↦ arsinh (exp (zv * hs) * sinh sv)) _ hs :=
    (((hasDerivAt_id' _).const_mul zv).exp.mul_const (sinh sv)).arsinh
  rw [hder.deriv]
  simp
  ring

/-- At fixed time hs and thermostat velocity zv, the derivative of the scaled parameter sS with respect to its initial value sv is exp(zv·hs)·cosh sv / cosh sS. -/
theorem isokinetic_scaling_derivative_in_initial_value (sv zv hs sS : ℝ) (hhs : 0 < hs) (esS : sS = arsinh (exp (zv * hs) * sinh sv)) :
    deriv (fun sv ↦ arsinh (exp (zv * hs) * sinh sv)) sv = exp (zv * hs) * cosh sv / cosh sS := by
  subst esS
  have hder : HasDerivAt (fun sv ↦ arsinh (exp (zv * hs) * sinh sv)) _ sv :=
    ((hasDerivAt_id' _).sinh.const_mul (exp (zv * hs))).arsinh
  rw [hder.deriv]
  simp
  ring

end ThermostatScalingStepsInATrotter
